import Mathlib

/-!
# Coqblin–Schrieffer impurity: string phase, Kondo exponent and Wilson ratio

An impurity with N = 2j+1 states exchanges flavour antiferromagnetically with N-flavour electrons of linear dispersion. The Bethe ansatz solution assumes a cutoff energy D and the string hypothesis. Units are ħ = v_F = k_B = gμ_B = 1; the density of states is ν = 1/(2π).

In the string phase, u is the string's real centre and nn its length n; a first-level string has kinetic energy −D times this phase.

In the exponent of the Kondo scale T₀ = D·exp(−2π/(Nc)), Nn is N, Jc is the exchange coupling J, and c = J/(1−J²/4).

In the Wilson ratio R = π²χ/(j(j+1)γ), nn instead means 2j = N−1, and Ts is T₀. The impurity's low-temperature susceptibility χ = N(N²−1)/(24πT₀) and specific-heat coefficient γ = (N−1)π/(6T₀) are taken as given.
-/

open Real

namespace CoqblinSchriefferImpurityStringPhaseKondo

/-- For positive centre u and string length n, the derivative of the string phase π + 2 arctan(2u/n) with respect to u is 2π times the kernel aₙ(u) = n/[2π(u² + n²/4)]. -/
theorem string_phase_derivative (u nn : ℝ) (hu : 0 < u) (hnn : 0 < nn) :
    deriv (fun u ↦ π + 2 * arctan (2 * u / nn)) u = 2 * π * nn / (2 * π * (u ^ 2 + nn ^ 2 / 4)) := by
  have hder : HasDerivAt (fun u ↦ π + 2 * arctan (2 * u / nn)) _ u :=
    ((((hasDerivAt_id' _).const_mul 2).div_const nn).arctan.const_mul 2).const_add π
  rw [hder.deriv]
  field_simp
  ring

/-- For positive N and J, the quantity 2π/(Nc) = 2π(1 − J²/4)/(NJ) in the exponent of the Kondo scale equals 1/(NνJ) − π²νJ/N, with ν = 1/(2π). -/
theorem kondo_exponent_in_terms_of_density_of_states (Nn Jc : ℝ) (hNn : 0 < Nn) (hJc : 0 < Jc) :
    2 * π * (1 - Jc ^ 2 / 4) / (Nn * Jc) = 1 / (Nn * Jc / (2 * π)) - π ^ 2 * (Jc / (2 * π)) / Nn := by
  field_simp
  ring

/-- For T₀ > 0 and N = 2j+1 > 1, inserting χ = N(N²−1)/(24πT₀) and γ = (N−1)π/(6T₀) into the Wilson ratio π²χ/(j(j+1)γ) gives N/(N−1). -/
theorem wilson_ratio_from_given_coefficients (Ts nn : ℝ) (hTs : 0 < Ts) (hnn : 0 < nn) :
    π ^ 2 / (nn / 2 * (nn / 2 + 1)) * ((nn + 1) * ((nn + 1) ^ 2 - 1) / (24 * π * Ts)) / (nn * π / (6 * Ts)) = (nn + 1) / nn := by
  field_simp
  ring

end CoqblinSchriefferImpurityStringPhaseKondo
